import Mathlib

/-!
# Skyrmion velocity under spin-transfer torque

An electric current drives a rigid, axially symmetric skyrmion at constant velocity through an unbounded, homogeneous ferromagnetic film. The unit vector m is the direction of the magnetisation. The spin drift velocity has magnitude u and points along x, the direction of electron flow. al is the Gilbert damping coefficient, and β is the coefficient of the non-adiabatic torque β m × (u ∂m/∂x). G = ∫ m · (∂m/∂x × ∂m/∂y) dx dy is 4π times the topological charge, and d = ∫ |∂m/∂x|² dx dy.

The force balance gives the velocity components v_x = u (G² + al β d²)/(G² + al² d²) along the electron flow and v_y = u (al − β) G d/(G² + al² d²) across it. The theorems start from these formulas, with β = al or β = 0 inserted. For G ≠ 0, q = al d/|G|.
-/

open Real

namespace SkyrmionVelocityUnderSpinTransferTorque

/-- If the non-adiabatic coefficient β equals the damping coefficient, the skyrmion's velocity component along the electron flow equals the spin drift velocity u. -/
theorem longitudinal_velocity_eq_drift_velocity_of_equal_coefficients (al d u G : ℝ) (hal : 0 < al) (hd : 0 < d) (hu : 0 < u)
    (hne : G ^ 2 + al ^ 2 * d ^ 2 ≠ 0) :
    u * (G ^ 2 + al * al * d ^ 2) / (G ^ 2 + al ^ 2 * d ^ 2) = u := by
  field_simp

/-- For purely adiabatic torque (β = 0), the squared speed of the skyrmion equals u times its velocity component along the electron flow. -/
theorem adiabatic_speed_sq_eq_drift_velocity_mul_longitudinal_velocity (al d u G : ℝ) (hal : 0 < al) (hd : 0 < d) (hu : 0 < u)
    (hne : G ^ 2 + al ^ 2 * d ^ 2 ≠ 0) :
    (u * (G ^ 2 + al * 0 * d ^ 2) / (G ^ 2 + al ^ 2 * d ^ 2)) ^ 2 + (u * (al - 0) * G * d / (G ^ 2 + al ^ 2 * d ^ 2)) ^ 2 = u * (u * (G ^ 2 + al * 0 * d ^ 2) / (G ^ 2 + al ^ 2 * d ^ 2)) := by
  field_simp
  ring

/-- For purely adiabatic torque, the transverse speed in units of u is q/(1 + q²). It differs from one half by (1 − q)²/(2(1 + q²)). -/
theorem half_sub_adiabatic_transverse_speed_ratio (q : ℝ) (hq : 0 < q) :
    1 / 2 - q / (1 + q ^ 2) = (1 - q) ^ 2 / (2 * (1 + q ^ 2)) := by
  field_simp
  ring

end SkyrmionVelocityUnderSpinTransferTorque
